import Mathlib

/-!
# Ion hopping and equilibrium occupations in the Bikerman–Kornyshev lattice-gas double layer

Ions of charge ±e fill x > 0 beside a flat electrode. Each lattice site (density nₛ) holds a cation, an anion or nothing, with probabilities pp, pm, hv; g is the bulk occupied fraction. ph = eψ/kT is the reduced mean potential, zero in the bulk. dpp, dpm, dhv, dph are the x-derivatives of pp, pm, hv, ph.

Ions hop a distance ell into empty sites at a rate proportional to f(Δ), where Δ is their electrostatic energy rise divided by kT. Occupations are independent, and profiles are linearized across a hop.

ppA, pmA, hA are the equilibrium cation, anion and vacancy probabilities, taken as given, with Sph = 2g·sinh²(ph/2). For electrode charge σ per area and permittivity εε₀, L = σ²/(2εε₀kTnₛ). The model's squared ratio of differential to Debye capacitance is N(L)/(2gL), with N given below.
-/

open Real

namespace IonHoppingAndEquilibriumOccupationsIn

/-- For the rate function f(Δ) = exp(−Δ/2), the net cation hopping current along a link, divided by its rate constant, has the derivative −(hv·dpp − pp·dhv + pp·hv·dph) with respect to ell at ell = 0. -/
theorem cation_hop_current_first_order_exponential_rate (pp hv dpp dhv dph : ℝ) (hpp : 0 < pp) (hhv : 0 < hv) :
    deriv (fun ell ↦ pp * (hv + dhv * ell) * exp ((-dph) * ell / 2) - (pp + dpp * ell) * hv * exp (dph * ell / 2)) 0 = -(hv * dpp - pp * dhv + pp * hv * dph) := by
  have hder : HasDerivAt (fun ell ↦ pp * (hv + dhv * ell) * exp ((-dph) * ell / 2) - (pp + dpp * ell) * hv * exp (dph * ell / 2)) _ 0 :=
    (((((hasDerivAt_id' _).const_mul dhv).const_add hv).const_mul pp).fun_mul (((hasDerivAt_id' _).const_mul (-dph)).div_const 2).exp).fun_sub (((((hasDerivAt_id' _).const_mul dpp).const_add pp).mul_const hv).fun_mul (((hasDerivAt_id' _).const_mul dph).div_const 2).exp)
  rw [hder.deriv]
  simp
  ring

/-- For the rate function f(Δ) = 2/(1 + exp Δ), the net anion hopping current along a link, divided by its rate constant, has the derivative −(hv·dpm − pm·dhv − pm·hv·dph) with respect to ell at ell = 0. -/
theorem anion_hop_current_first_order_logistic_rate (pm hv dpm dhv dph : ℝ) (hpm : 0 < pm) (hhv : 0 < hv) :
    deriv (fun ell ↦ pm * (hv + dhv * ell) * 2 / (1 + exp ((-dph) * ell)) - (pm + dpm * ell) * hv * 2 / (1 + exp (dph * ell))) 0 = -(hv * dpm - pm * dhv - pm * hv * dph) := by
  have hder : HasDerivAt (fun ell ↦ pm * (hv + dhv * ell) * 2 / (1 + exp ((-dph) * ell)) - (pm + dpm * ell) * hv * 2 / (1 + exp (dph * ell))) _ 0 :=
    ((((((hasDerivAt_id' _).const_mul dhv).const_add hv).const_mul pm).mul_const 2).fun_div (((hasDerivAt_id' _).const_mul (-dph)).exp.const_add 1) (by positivity)).fun_sub ((((((hasDerivAt_id' _).const_mul dpm).const_add pm).mul_const hv).mul_const 2).fun_div (((hasDerivAt_id' _).const_mul dph).exp.const_add 1) (by positivity))
  rw [hder.deriv]
  simp
  ring

/-- With the vacancy probability hv = 1 − pp − pm and its gradient dhv = −(dpp + dpm), the first-order current expressions hv·dpp − pp·dhv + pp·hv·dph and hv·dpm − pm·dhv − pm·hv·dph add up to dpp + dpm + (pp − pm)·hv·dph. -/
theorem sum_of_cation_and_anion_current_expressions (pp pm dpp dpm dph : ℝ) (hpp : 0 < pp) (hpm : 0 < pm) :
    (1 - pp - pm) * dpp + pp * (dpp + dpm) + pp * (1 - pp - pm) * dph + ((1 - pp - pm) * dpm + pm * (dpp + dpm) - pm * (1 - pp - pm) * dph) = dpp + dpm + (pp - pm) * (1 - pp - pm) * dph := by
  ring

/-- For ph > 0 and g > 0, the probabilities ppA = (g/2)·exp(−ph)/(1 + Sph) and hA = (1 − g)/(1 + Sph) satisfy hA·d(ppA)/d(ph) − ppA·d(hA)/d(ph) = −ppA·hA, the condition of zero cation current with the potential as variable. -/
theorem equilibrium_cation_distribution_satisfies_zero_current_condition (ph g Sph hA ppA : ℝ) (hph : 0 < ph) (hg : 0 < g)
    (eSph : Sph = 2 * g * (sinh (ph / 2)) ^ 2) (ehA : hA = (1 - g) / (1 + Sph))
    (eppA : ppA = g / 2 * exp (-ph) / (1 + Sph)) :
    hA * deriv (fun ph ↦ g / 2 * exp (-ph) / (1 + 2 * g * (sinh (ph / 2)) ^ 2)) ph - ppA * deriv (fun ph ↦ (1 - g) / (1 + 2 * g * (sinh (ph / 2)) ^ 2)) ph = (-ppA) * hA := by
  subst eppA ehA eSph
  have hder1 : HasDerivAt (fun ph ↦ g / 2 * exp (-ph) / (1 + 2 * g * (sinh (ph / 2)) ^ 2)) _ ph :=
    ((hasDerivAt_id' _).fun_neg.exp.const_mul (g / 2)).fun_div (((((hasDerivAt_id' _).div_const 2).sinh.fun_pow 2).const_mul (2 * g)).const_add 1) (by positivity)
  have hder2 : HasDerivAt (fun ph ↦ (1 - g) / (1 + 2 * g * (sinh (ph / 2)) ^ 2)) _ ph :=
    (hasDerivAt_const _ (1 - g)).fun_div (((((hasDerivAt_id' _).div_const 2).sinh.fun_pow 2).const_mul (2 * g)).const_add 1) (by positivity)
  rw [hder1.deriv, hder2.deriv]
  field_simp
  ring

/-- For ph > 0 and g > 0, the probabilities pmA = (g/2)·exp(ph)/(1 + Sph) and hA = (1 − g)/(1 + Sph) satisfy hA·d(pmA)/d(ph) − pmA·d(hA)/d(ph) = pmA·hA, the condition of zero anion current with the potential as variable. -/
theorem equilibrium_anion_distribution_satisfies_zero_current_condition (ph g Sph hA pmA : ℝ) (hph : 0 < ph) (hg : 0 < g)
    (eSph : Sph = 2 * g * (sinh (ph / 2)) ^ 2) (ehA : hA = (1 - g) / (1 + Sph))
    (epmA : pmA = g / 2 * exp ph / (1 + Sph)) :
    hA * deriv (fun ph ↦ g / 2 * exp ph / (1 + 2 * g * (sinh (ph / 2)) ^ 2)) ph - pmA * deriv (fun ph ↦ (1 - g) / (1 + 2 * g * (sinh (ph / 2)) ^ 2)) ph = pmA * hA := by
  subst epmA ehA eSph
  have hder1 : HasDerivAt (fun ph ↦ g / 2 * exp ph / (1 + 2 * g * (sinh (ph / 2)) ^ 2)) _ ph :=
    ((hasDerivAt_id' _).exp.const_mul (g / 2)).fun_div (((((hasDerivAt_id' _).div_const 2).sinh.fun_pow 2).const_mul (2 * g)).const_add 1) (by positivity)
  have hder2 : HasDerivAt (fun ph ↦ (1 - g) / (1 + 2 * g * (sinh (ph / 2)) ^ 2)) _ ph :=
    (hasDerivAt_const _ (1 - g)).fun_div (((((hasDerivAt_id' _).div_const 2).sinh.fun_pow 2).const_mul (2 * g)).const_add 1) (by positivity)
  rw [hder1.deriv, hder2.deriv]
  field_simp
  ring

/-- For ph > 0 and g > 0, the product of the equilibrium cation and anion probabilities is g²/(4(1 + Sph)²). -/
theorem product_of_equilibrium_ion_probabilities (ph g Sph pmA ppA : ℝ) (hph : 0 < ph) (hg : 0 < g)
    (eSph : Sph = 2 * g * (sinh (ph / 2)) ^ 2) (epmA : pmA = g / 2 * exp ph / (1 + Sph))
    (eppA : ppA = g / 2 * exp (-ph) / (1 + Sph)) :
    ppA * pmA = g ^ 2 / (4 * (1 + Sph) ^ 2) := by
  subst eppA epmA eSph
  simp only [Real.exp_add, Real.exp_sub, Real.exp_neg]
  field_simp
  ring

/-- The function N(L) = (1 − exp(−L))·(1 − (1 − 2g)·exp(−L)) has the derivative 2g with respect to L at L = 0, where the electrode is uncharged. -/
theorem capacitance_numerator_slope_at_zero_charge (g : ℝ) (hg : 0 < g) :
    deriv (fun L ↦ (1 - exp (-L)) * (1 - (1 - 2 * g) * exp (-L))) 0 = 2 * g := by
  have hder : HasDerivAt (fun L ↦ (1 - exp (-L)) * (1 - (1 - 2 * g) * exp (-L))) _ 0 :=
    ((hasDerivAt_id' _).fun_neg.exp.const_sub 1).fun_mul (((hasDerivAt_id' _).fun_neg.exp.const_mul (1 - 2 * g)).const_sub 1)
  rw [hder.deriv]
  norm_num

end IonHoppingAndEquilibriumOccupationsIn
